import Mathlib

/-!
# Identities for the trust-region step and the slope of the Morse potential

A trust-region step s minimises the energy model g·s + ½ s·Hs subject to |s| ≤ D, with gradient g, symmetric Hessian H, trust radius D and Lagrange multiplier μ.

In two dimensions, h11, h12, h22 are H's entries, g = (g1, g2), m is μ, and mp, mx are the model's values at steps p = (p1, p2), x = (x1, x2). A step q = (q1, q2) is reflected to q − fac·w, where w = (w1, w2) and fac = 2(w·q)/(w·w).

For one eigenmode of H, G is the gradient component's absolute value, y the squared step component, hh the eigenvalue and k the eigenvalue plus μ; mm is μ and dd is D.

For a diatomic Morse potential, ea is the well depth, aa the inverse-length range parameter, ra the bond length and rb the equilibrium bond length.
-/

open Real

namespace IdentitiesForTheTrustRegionStep

/-- In two dimensions, if the step p satisfies (H + μ)p = −g, then for any step x the model energy at x minus that at p equals ½ (x − p)·(H + μ)(x − p) + ½ μ(|p|² − |x|²). -/
theorem model_energy_difference_in_two_dimensions (h11 h12 h22 p1 p2 x1 x2 m g1 g2 mp mx : ℝ) (eg1 : g1 = -((h11 + m) * p1 + h12 * p2))
    (eg2 : g2 = -(h12 * p1 + (h22 + m) * p2))
    (emp : mp = g1 * p1 + g2 * p2 + (h11 * p1 ^ 2 + 2 * h12 * p1 * p2 + h22 * p2 ^ 2) / 2)
    (emx : mx = g1 * x1 + g2 * x2 + (h11 * x1 ^ 2 + 2 * h12 * x1 * x2 + h22 * x2 ^ 2) / 2) :
    mx - mp = ((h11 + m) * (x1 - p1) ^ 2 + 2 * h12 * (x1 - p1) * (x2 - p2) + (h22 + m) * (x2 - p2) ^ 2) / 2 + m * (p1 ^ 2 + p2 ^ 2 - x1 ^ 2 - x2 ^ 2) / 2 := by
  subst emx emp eg2 eg1
  ring

/-- For two-dimensional vectors q and w with positive components, reflecting the step q in the line orthogonal to w leaves its squared length unchanged. -/
theorem reflection_preserves_squared_step_length (w1 w2 q1 q2 fac : ℝ) (hw1 : 0 < w1) (hw2 : 0 < w2) (hq1 : 0 < q1) (hq2 : 0 < q2)
    (efac : fac = 2 * (w1 * q1 + w2 * q2) / (w1 ^ 2 + w2 ^ 2)) :
    (q1 - fac * w1) ^ 2 + (q2 - fac * w2) ^ 2 = q1 ^ 2 + q2 ^ 2 := by
  subst efac
  field_simp
  ring

/-- For positive G, k and y, the contribution −G√y + ½ky of one eigenmode to the Lagrangian equals ½k(√y − G/k)² − G²/(2k). -/
theorem mode_lagrangian_term_completed_square (G k y : ℝ) (hG : 0 < G) (hk : 0 < k) (hy : 0 < y) :
    (-G) * √y + k * y / 2 = k * (√y - G / k) ^ 2 / 2 - G ^ 2 / (2 * k) := by
  grind

/-- For positive G, hh, μ and D, the derivative of the single-mode dual function −G²/(2(hh + μ)) − ½μD² with respect to the multiplier μ is ½[G²/(hh + μ)² − D²]. -/
theorem single_mode_dual_function_derivative (G hh mm dd : ℝ) (hG : 0 < G) (hhh : 0 < hh) (hmm : 0 < mm) (hdd : 0 < dd) :
    deriv (fun mm ↦ (-G ^ 2) / (2 * (hh + mm)) - mm * dd ^ 2 / 2) mm = (G ^ 2 / (hh + mm) ^ 2 - dd ^ 2) / 2 := by
  have hder : HasDerivAt (fun mm ↦ (-G ^ 2) / (2 * (hh + mm)) - mm * dd ^ 2 / 2) _ mm :=
    ((hasDerivAt_const _ (-G ^ 2)).fun_div (((hasDerivAt_id' _).const_add hh).const_mul 2) (by positivity)).fun_sub (((hasDerivAt_id' _).mul_const (dd ^ 2)).div_const 2)
  rw [hder.deriv]
  field_simp
  ring

/-- For positive parameters and bond length, the derivative of the Morse energy ea·(1 − z)², where z = exp(−aa·(ra − rb)), with respect to the bond length ra is 2·aa·ea·z·(1 − z). -/
theorem morse_energy_derivative_in_bond_length (ea aa ra rb : ℝ) (hea : 0 < ea) (haa : 0 < aa) (hra : 0 < ra) (hrb : 0 < rb) :
    deriv (fun ra ↦ ea * (1 - exp ((-aa) * (ra - rb))) ^ 2) ra = 2 * aa * ea * exp ((-aa) * (ra - rb)) * (1 - exp ((-aa) * (ra - rb))) := by
  have hder : HasDerivAt (fun ra ↦ ea * (1 - exp ((-aa) * (ra - rb))) ^ 2) _ ra :=
    (((((hasDerivAt_id' _).sub_const rb).const_mul (-aa)).exp.const_sub 1).fun_pow 2).const_mul ea
  rw [hder.deriv]
  ring

end IdentitiesForTheTrustRegionStep
